import Mathlib

/-!
# Carbon on the gallium and nitrogen sites of GaN across the growth window

Carbon in GaN can replace gallium or nitrogen. Hs is the absolute value of the formation enthalpy of GaN per formula unit. The chemical potentials muGa and muN, measured from gallium metal and N₂ per atom, are set to −(1 − lam)·Hs and −lam·Hs, where lam = 0 is the N-rich limit and lam = 1 the Ga-rich limit.

The formation energy of a defect is aG − μ_C + muGa + qG·E_F on the gallium site and aN − μ_C + muN + qN·E_F on the nitrogen site. Here aG and aN are the parts independent of the chemical potentials and the Fermi level E_F, and qG and qN are the fixed defect charges in elementary charges. E_F, measured from the valence band edge, is f0 in the N-rich and f1 in the Ga-rich limit. The carbon chemical potential, measured from graphite, is taken as μ_C = −(c1 + c2·lam²).
-/

open Real

namespace CarbonOnTheGalliumAndNitrogen

/-- The gallium and nitrogen chemical potentials, as parametrized by lam, add up to −Hs, the formation enthalpy of GaN. -/
theorem chemical_potentials_sum_to_formation_enthalpy (Hs lam muGa muN : ℝ) (hHs : 0 < Hs) (hlam : 0 < lam) (emuGa : muGa = (-(1 - lam)) * Hs)
    (emuN : muN = (-lam) * Hs) :
    muGa + muN = -Hs := by
  subst emuN emuGa
  ring

/-- The gallium chemical potential minus the nitrogen chemical potential equals (2·lam − 1)·Hs. -/
theorem chemical_potential_difference_in_growth_window (Hs lam muGa muN : ℝ) (hHs : 0 < Hs) (hlam : 0 < lam) (emuGa : muGa = (-(1 - lam)) * Hs)
    (emuN : muN = (-lam) * Hs) :
    muGa - muN = (2 * lam - 1) * Hs := by
  subst emuN emuGa
  ring

end CarbonOnTheGalliumAndNitrogen
